import Mathlib

/-!
# One-pair probability of a parametric photon-pair source

A parametric source with a classical, undepleted pump emits signal and idler photons in pairs. Within a detection gate the light consists of independent mode pairs, each in a two-mode squeezed vacuum. Here u > 0 is the mean number of photon pairs per gate, summed over all modes, and z is the variable of the generating function G(z) = Σ p(n) zⁿ, where p(n) is the probability of n pairs. The probability of exactly one pair is p(1) = G′(0). For a single mode pair, G(z) = 1/(1 + u(1 − z)). For k equally occupied mode pairs, p(1) = u/(1 + u/k)^(k+1), whose natural logarithm is log u − (k + 1) log(1 + u/k). These expressions are taken as given, and k is treated as a positive real number.
-/

open Real

namespace OnePairProbabilityOfAParametric

/-- For a single mode pair with mean pair number u > 0, the derivative of the generating function 1/(1 + u(1 − z)) with respect to z at z = 0, which is the probability of exactly one pair, equals u/(1 + u)². -/
theorem single_mode_one_pair_probability (u : ℝ) (hu : 0 < u) (hne : 1 + u * (1 - 0) ≠ 0) :
    deriv (fun z ↦ 1 / (1 + u * (1 - z))) 0 = u / (1 + u) ^ 2 := by
  have hder : HasDerivAt (fun z ↦ 1 / (1 + u * (1 - z))) _ 0 :=
    (hasDerivAt_const _ 1).fun_div ((((hasDerivAt_id' _).const_sub 1).const_mul u).const_add 1) (by positivity)
  rw [hder.deriv]
  ring

/-- For u > 0, the derivative of the single-mode one-pair probability u/(1 + u)² with respect to the mean pair number u is (1 − u)/(1 + u)³. -/
theorem deriv_single_mode_one_pair_probability (u : ℝ) (hu : 0 < u) :
    deriv (fun u ↦ u / (1 + u) ^ 2) u = (1 - u) / (1 + u) ^ 3 := by
  have hder : HasDerivAt (fun u ↦ u / (1 + u) ^ 2) _ u :=
    (hasDerivAt_id' _).fun_div (((hasDerivAt_id' _).const_add 1).fun_pow 2) (by positivity)
  rw [hder.deriv]
  field_simp
  ring

/-- For k equally occupied mode pairs, with k > 0 and u > 0, the logarithm of the one-pair probability, log u − (k + 1) log(1 + u/k), has derivative k(1 − u)/(u(k + u)) with respect to the mean pair number u at fixed k. -/
theorem deriv_log_one_pair_probability_equal_modes (u k : ℝ) (hu : 0 < u) (hk : 0 < k) :
    deriv (fun u ↦ log u - (k + 1) * log (1 + u / k)) u = k * (1 - u) / (u * (k + u)) := by
  have hder : HasDerivAt (fun u ↦ log u - (k + 1) * log (1 + u / k)) _ u :=
    ((hasDerivAt_id' _).log (by positivity)).fun_sub (((((hasDerivAt_id' _).div_const k).const_add 1).log (by positivity)).const_mul (k + 1))
  rw [hder.deriv]
  field_simp
  ring

end OnePairProbabilityOfAParametric
